import Mathlib

/-!
# Free acidity of a nickel sulfate–sulfuric acid bath

A well-mixed bath of sulfuric acid (analytical concentration a) and nickel sulfate (concentration m) is at equilibrium. The salt and the acid's first proton dissociate completely; ion pairs, hydroxo complexes and water's self-ionisation are neglected. Bisulfate dissociates with the composition-independent constant k = [H⁺][SO₄²⁻]/[HSO₄⁻].

With y the net amount of bisulfate dissociated per volume, [H⁺] = a+y, [HSO₄⁻] = a−y and [SO₄²⁻] = m+y. In the change-of-variable theorem, y instead denotes the free acidity [H⁺]. The theorems assume a, m, k and y positive.

Mass action gives a quadratic in the net dissociation, with discriminant Ds = (a+m+k)²−4a(m−k) and larger root xs = (−(a+m+k)+√Ds)/2. The corresponding free acidity is hs = a+xs. The linear coefficient of the acidity polynomial [H⁺]²+bs·[H⁺]−2ak is bs = m+k−a.
-/

open Real

namespace FreeAcidityOfANickelSulfate

/-- For a positive net dissociation y, the negative charge concentration carried by bisulfate and sulfate, (a − y) + 2(m + y), equals a + 2m + y. -/
theorem anion_charge_concentration (a m y : ℝ) (ha : 0 < a) (hm : 0 < m) (hy : 0 < y) :
    a - y + 2 * (m + y) = a + 2 * m + y := by
  ring

/-- For a positive net dissociation y, the mass-action expression [H⁺][SO₄²⁻] − k[HSO₄⁻] expands to the quadratic y² + (a + m + k)y + a(m − k). -/
theorem mass_action_quadratic_in_net_dissociation (a m k y : ℝ) (ha : 0 < a) (hm : 0 < m) (hk : 0 < k) (hy : 0 < y) :
    (a + y) * (m + y) - k * (a - y) = y ^ 2 + (a + m + k) * y + a * (m - k) := by
  ring

/-- Here y is the free acidity, taken positive. The mass-action quadratic evaluated at the net dissociation y − a equals the acidity polynomial y² + bs·y − 2ak. -/
theorem change_of_variable_to_free_acidity (a m k y bs : ℝ) (ha : 0 < a) (hm : 0 < m) (hk : 0 < k) (hy : 0 < y)
    (ebs : bs = m + k - a) :
    (y - a) ^ 2 + (a + m + k) * (y - a) + a * (m - k) = y ^ 2 + bs * y - 2 * a * k := by
  subst ebs
  ring

/-- The discriminant Ds of the quadratic in the net dissociation equals bs² + 8ak, the discriminant of the acidity polynomial. -/
theorem dissociation_and_acidity_discriminants_agree (a m k Ds bs : ℝ) (ha : 0 < a) (hm : 0 < m) (hk : 0 < k)
    (eDs : Ds = (a + m + k) ^ 2 - 4 * a * (m - k)) (ebs : bs = m + k - a) :
    Ds = bs ^ 2 + 8 * a * k := by
  subst ebs eDs
  ring

/-- The free acidity hs = a + xs, formed with the larger root xs for the net dissociation, equals (−bs + √Ds)/2. -/
theorem free_acidity_from_larger_root (a m k Ds bs xs hs : ℝ) (ha : 0 < a) (hm : 0 < m) (hk : 0 < k)
    (eDs : Ds = (a + m + k) ^ 2 - 4 * a * (m - k)) (ebs : bs = m + k - a)
    (exs : xs = ((-(a + m + k)) + √Ds) / 2) (ehs : hs = a + xs) :
    hs = ((-bs) + √Ds) / 2 := by
  subst ehs exs ebs eDs
  ring

/-- Evaluated at a free acidity equal to the analytical acid concentration a, the acidity polynomial has the value a(m − k). -/
theorem acidity_polynomial_at_acid_concentration (a m k : ℝ) (ha : 0 < a) (hm : 0 < m) (hk : 0 < k) :
    a ^ 2 + (m + k - a) * a - 2 * a * k = a * (m - k) := by
  ring

end FreeAcidityOfANickelSulfate
